import Mathlib

/-!
# Extrinsic and intrinsic conductances of a transistor with series resistance

An n-type transistor has ohmic source and drain contacts with constant resistances Rs and Rd. Operation is quasi-static, the gate carries no current, and there is no body effect. The current I then depends only on the inner gate–source and drain–source voltages, which are measured at the ends of the channel.

The intrinsic transconductance gm and output conductance gd are the partial derivatives of I with respect to the inner gate–source and the inner drain–source voltage. The extrinsic conductances gmx and gdx are the corresponding derivatives with respect to the terminal gate–source and drain–source voltages, each with the other terminal voltage fixed. With D = 1 + gm·Rs + gd·(Rs + Rd), they are gmx = gm/D and gdx = gd/D; the theorems take these relations as given.
-/

open Real

namespace ExtrinsicAndIntrinsicConductancesOfA

/-- The fraction of a small gate step that reaches the inner gate–source voltage at fixed terminal drain–source voltage, 1 − gmx·Rs, equals (1 + gd·(Rs + Rd))/D. -/
theorem inner_gate_source_fraction_of_gate_step (gm gd Rs Rd D gmx : ℝ) (hgm : 0 < gm) (hgd : 0 < gd) (hRs : 0 < Rs) (hRd : 0 < Rd)
    (eD : D = 1 + gm * Rs + gd * (Rs + Rd)) (egmx : gmx = gm / D) :
    1 - gmx * Rs = (1 + gd * (Rs + Rd)) / D := by
  subst egmx eD
  field_simp
  ring

/-- The intrinsic transconductance equals the extrinsic transconductance divided by 1 − gmx·Rs − gdx·(Rs + Rd). -/
theorem intrinsic_transconductance_from_extrinsic_conductances (gm gd Rs Rd D gdx gmx : ℝ) (hgm : 0 < gm) (hgd : 0 < gd) (hRs : 0 < Rs) (hRd : 0 < Rd)
    (hne : 1 - gmx * Rs - gdx * (Rs + Rd) ≠ 0) (eD : D = 1 + gm * Rs + gd * (Rs + Rd))
    (egdx : gdx = gd / D) (egmx : gmx = gm / D) :
    gmx / (1 - gmx * Rs - gdx * (Rs + Rd)) = gm := by
  subst egmx egdx eD
  field_simp
  ring

/-- The intrinsic output conductance equals the extrinsic output conductance divided by 1 − gmx·Rs − gdx·(Rs + Rd). -/
theorem intrinsic_output_conductance_from_extrinsic_conductances (gm gd Rs Rd D gdx gmx : ℝ) (hgm : 0 < gm) (hgd : 0 < gd) (hRs : 0 < Rs) (hRd : 0 < Rd)
    (hne : 1 - gmx * Rs - gdx * (Rs + Rd) ≠ 0) (eD : D = 1 + gm * Rs + gd * (Rs + Rd))
    (egdx : gdx = gd / D) (egmx : gmx = gm / D) :
    gdx / (1 - gmx * Rs - gdx * (Rs + Rd)) = gd := by
  subst egmx egdx eD
  field_simp
  ring

/-- At fixed intrinsic conductances and fixed drain resistance, the derivative of the extrinsic transconductance with respect to the source resistance is −gm·(gm + gd)/D². -/
theorem deriv_extrinsic_transconductance_source_resistance (gm gd Rs Rd D : ℝ) (hgm : 0 < gm) (hgd : 0 < gd) (hRs : 0 < Rs) (hRd : 0 < Rd)
    (eD : D = 1 + gm * Rs + gd * (Rs + Rd)) :
    deriv (fun Rs ↦ gm / (1 + gm * Rs + gd * (Rs + Rd))) Rs = (-gm) * (gm + gd) / D ^ 2 := by
  subst eD
  have hder : HasDerivAt (fun Rs ↦ gm / (1 + gm * Rs + gd * (Rs + Rd))) _ Rs :=
    (hasDerivAt_const _ gm).fun_div ((((hasDerivAt_id' _).const_mul gm).const_add 1).fun_add (((hasDerivAt_id' _).add_const Rd).const_mul gd)) (by positivity)
  rw [hder.deriv]
  ring

/-- At fixed intrinsic conductances and fixed source resistance, the derivative of the extrinsic transconductance with respect to the drain resistance is −gm·gd/D². -/
theorem deriv_extrinsic_transconductance_drain_resistance (gm gd Rs Rd D : ℝ) (hgm : 0 < gm) (hgd : 0 < gd) (hRs : 0 < Rs) (hRd : 0 < Rd)
    (eD : D = 1 + gm * Rs + gd * (Rs + Rd)) :
    deriv (fun Rd ↦ gm / (1 + gm * Rs + gd * (Rs + Rd))) Rd = (-gm) * gd / D ^ 2 := by
  subst eD
  have hder : HasDerivAt (fun Rd ↦ gm / (1 + gm * Rs + gd * (Rs + Rd))) _ Rd :=
    (hasDerivAt_const _ gm).fun_div ((((hasDerivAt_id' _).const_add Rs).const_mul gd).const_add (1 + gm * Rs)) (by positivity)
  rw [hder.deriv]
  ring

end ExtrinsicAndIntrinsicConductancesOfA
